import Mathlib

/-!
# Oxygen Loss and the Half-Growth Temperature in Platinum Atomic Layer Deposition

Between the O₂ pulse and the precursor pulse of platinum atomic layer deposition, a purge lets adsorbed oxygen atoms leave the surface. They leave only by pairing to O₂, and none returns. The temperature is constant during the purge, and O₂ molecules desorb at the rate kθ² per site, where θ is the fraction of sites filled. The initial coverage is q, the desorption constant is k, and t is the time since the purge began.

The platinum growth per cycle is proportional to the oxygen left after the full purge time v. With k = ν exp(−E/(k_B T)), where q, ν and E are fixed, growth is half of its zero-purge value at the temperature T½ = a / log(B v). Here a = E/k_B is the activation energy per O₂ molecule divided by the Boltzmann constant, and B = 2νq.
-/

open Real

namespace OxygenLossAndTheHalfGrowth

/-- The coverage θ(t) = q / (1 + 2kqt) satisfies the rate law of pair desorption, dθ/dt = −2kθ². -/
theorem coverage_satisfies_pair_desorption_law (q k t : ℝ) (hq : 0 < q) (hk : 0 < k) (ht : 0 < t) :
    deriv (fun t ↦ q / (1 + 2 * k * q * t)) t = (-2) * k * (q / (1 + 2 * k * q * t)) ^ 2 := by
  have hder : HasDerivAt (fun t ↦ q / (1 + 2 * k * q * t)) _ t :=
    (hasDerivAt_const _ q).fun_div (((hasDerivAt_id' _).const_mul (2 * k * q)).const_add 1) (by positivity)
  rw [hder.deriv]
  field_simp
  ring

/-- The purge time v times the derivative of the half-growth temperature T½ with respect to v equals −T½²/a. -/
theorem half_growth_temperature_response_to_purge_time (a B v : ℝ) (ha : 0 < a) (hB : 0 < B) (hv : 0 < v) (hne : log (B * v) ≠ 0) :
    v * deriv (fun v ↦ a / log (B * v)) v = (-(a / log (B * v)) ^ 2) / a := by
  have hder : HasDerivAt (fun v ↦ a / log (B * v)) _ v :=
    (hasDerivAt_const _ a).fun_div (((hasDerivAt_id' _).const_mul B).log (by positivity)) hne
  rw [hder.deriv]
  field_simp
  ring

end OxygenLossAndTheHalfGrowth
